import Mathlib

/-!
# Thermal mismatch, elastic response and void growth in a sealed metal

A metal fills a sealed cavity of volume Vv in linear elastic surroundings. Cooling creates uniform hydrostatic tension sg, relieved by voids of total volume vv. Strains are small. The linear expansion coefficients are q (metal) and p (surroundings); t is the temperature drop in the volume balance, but time in the growth law. The mismatch ee is 3(q−p) times the temperature drop. Kk is the metal's bulk modulus, Sc the cavity's fractional shrinkage per unit tension, and 1/Bb = 1/Kk+Sc. The assumed growth rate of vv is Gm times the tension.

Around a spherical cavity of radius Rr in an unbounded isotropic medium of shear modulus Gs, the radial displacement at distance r from the centre is bb/r².

With surface energy ga per area, sg instead denotes the initial tension, Rr the radius of a sphere of volume ee·Vv, and x·Rr the spherical void's radius.
-/

open Real

namespace ThermalMismatchElasticResponseAndVoid

/-- For the radial displacement bb/r² with bb > 0, the radial strain and the two tangential strains, each bb/r³, sum to zero. -/
theorem inverse_square_displacement_has_zero_volume_strain (r bb : ℝ) (hr : 0 < r) (hbb : 0 < bb) :
    deriv (fun r ↦ bb / r ^ 2) r + 2 * bb / r ^ 3 = 0 := by
  have hder : HasDerivAt (fun r ↦ bb / r ^ 2) _ r :=
    (hasDerivAt_const _ bb).fun_div ((hasDerivAt_id' _).fun_pow 2) (by positivity)
  rw [hder.deriv]
  field_simp
  ring

/-- For the radial displacement bb/r² with bb > 0, the radial stress, taken as 2·Gs times the radial strain, equals −4·Gs·bb/r³. -/
theorem radial_stress_of_inverse_square_displacement (r bb Gs : ℝ) (hr : 0 < r) (hbb : 0 < bb) (hGs : 0 < Gs) :
    2 * Gs * deriv (fun r ↦ bb / r ^ 2) r = (-4) * Gs * bb / r ^ 3 := by
  have hder : HasDerivAt (fun r ↦ bb / r ^ 2) _ r :=
    (hasDerivAt_const _ bb).fun_div ((hasDerivAt_id' _).fun_pow 2) (by positivity)
  rw [hder.deriv]
  field_simp
  ring

/-- For bb > 0, the radial stress −4·Gs·bb/r³ and the tangential stress 2·Gs·bb/r³ satisfy the radial equilibrium equation in spherical symmetry. -/
theorem inverse_cube_stresses_satisfy_radial_equilibrium (r bb Gs : ℝ) (hr : 0 < r) (hbb : 0 < bb) (hGs : 0 < Gs) :
    deriv (fun r ↦ (-4) * Gs * bb / r ^ 3) r + 2 * ((-4) * Gs * bb / r ^ 3 - 2 * Gs * bb / r ^ 3) / r = 0 := by
  have hder : HasDerivAt (fun r ↦ (-4) * Gs * bb / r ^ 3) _ r :=
    (hasDerivAt_const _ ((-4) * Gs * bb)).fun_div ((hasDerivAt_id' _).fun_pow 3) (by positivity)
  rw [hder.deriv]
  field_simp
  ring

/-- With the amplitude bb = −sg·Rr³/(4·Gs), the wall area times the wall displacement bb/Rr², divided by the volume of the spherical cavity, equals −3·sg/(4·Gs). -/
theorem relative_volume_change_of_spherical_cavity (Rr Gs sg : ℝ) (hRr : 0 < Rr) (hGs : 0 < Gs) (hsg : 0 < sg) :
    4 * π * Rr ^ 2 * ((-sg) * Rr ^ 3 / (4 * Gs * Rr ^ 2)) / (4 * π * Rr ^ 3 / 3) = (-3) * sg / (4 * Gs) := by
  field_simp

/-- After cooling by t, the first-order volumes of the cavity and the metal under tension sg differ by Vv·(3(q − p)·t − sg·(1/Kk + Sc)): the thermal mismatch volume less an elastic part in which the two compliances add. -/
theorem cavity_minus_metal_volume_balance (sg Kk Sc Vv t p q : ℝ) (hsg : 0 < sg) (hKk : 0 < Kk) (hSc : 0 < Sc) (hVv : 0 < Vv)
    (ht : 0 < t) (hp : 0 < p) (hq : 0 < q) :
    Vv * (1 - 3 * p * t - Sc * sg) - Vv * (1 - 3 * q * t + sg / Kk) = Vv * (3 * (q - p) * t - sg * (1 / Kk + Sc)) := by
  ring

/-- The derivative of the elastic energy Bb·(ee·Vv − vv)²/(2·Vv) with respect to the void volume vv is the negative of the tension Bb·(ee − vv/Vv). -/
theorem elastic_energy_derivative_is_minus_tension (Vv ee vv Bb : ℝ) (hVv : 0 < Vv) (hee : 0 < ee) (hvv : 0 < vv) (hBb : 0 < Bb) :
    deriv (fun vv ↦ Bb * (ee * Vv - vv) ^ 2 / (2 * Vv)) vv = (-Bb) * (ee - vv / Vv) := by
  have hder : HasDerivAt (fun vv ↦ Bb * (ee * Vv - vv) ^ 2 / (2 * Vv)) _ vv :=
    ((((hasDerivAt_id' _).const_sub (ee * Vv)).fun_pow 2).const_mul Bb).div_const (2 * Vv)
  rw [hder.deriv]
  field_simp
  ring

/-- As a function of time t, the void volume ee·Vv·(1 − exp(−Gm·Bb·t/Vv)) grows at a rate equal to Gm·Bb/Vv times its shortfall from the saturation volume ee·Vv. -/
theorem exponential_void_volume_satisfies_growth_law (Vv ee Bb t Gm : ℝ) (hVv : 0 < Vv) (hee : 0 < ee) (hBb : 0 < Bb) (ht : 0 < t)
    (hGm : 0 < Gm) :
    deriv (fun t ↦ ee * Vv * (1 - exp ((-Gm) * Bb * t / Vv))) t = Gm * Bb / Vv * (ee * Vv - ee * Vv * (1 - exp ((-Gm) * Bb * t / Vv))) := by
  have hder : HasDerivAt (fun t ↦ ee * Vv * (1 - exp ((-Gm) * Bb * t / Vv))) _ t :=
    ((((hasDerivAt_id' _).const_mul ((-Gm) * Bb)).div_const Vv).exp.const_sub 1).const_mul (ee * Vv)
  rw [hder.deriv]
  ring

/-- For a spherical void of radius x·Rr, the remaining tension sg·(1 − x³) minus the capillary stress 2·ga/(x·Rr) equals (sg/x)·(x − x⁴ − κ), where κ = 2·ga/(sg·Rr). Here sg is the initial tension and Rr the radius of a sphere with the saturation volume. -/
theorem driving_force_with_surface_energy_in_reduced_radius (Rr sg ga x : ℝ) (hRr : 0 < Rr) (hsg : 0 < sg) (hga : 0 < ga) (hx : 0 < x) :
    sg * (1 - x ^ 3) - 2 * ga / (x * Rr) = sg / x * (x - x ^ 4 - 2 * ga / (sg * Rr)) := by
  field_simp

end ThermalMismatchElasticResponseAndVoid
